import Mathlib

/-!
# WF₆ uptake in a powder bed: exit times and concentration profiles

WF₆ in a carrier gas enters an initially WF₆-free powder bed, which binds it irreversibly until saturation. The feed concentration is c₀, b is the saturation uptake per gas volume, t is time and x is distance from the inlet.

With dispersion, the one-dimensional gas space has length L, constant gas velocity v and constant diffusivity D; w = c₀ + b.

In plug flow without dispersion, sites fill at the rate ∂θ/∂t = kc(1 − θ), where c is the gas concentration and θ the bound fraction of saturation. Here u = c/c₀, fr = 1 − θ, s = kc₀(t − x/v) and z = kbx/v.

In a perfectly mixed bed, y is t times flow divided by gas volume, rho is the constant uptake rate divided by the feed rate, and d1 is 1 − c/c₀ before saturation.
-/

open Real

namespace WfUptakeInAPowderBed

/-- The mean exit time T(x) = (L − x)/v + (D/v²)(1 − e^(−vx/D)) of an unreactive tracer molecule starting at x satisfies vT + D dT/dx = 0 at the outlet x = L. -/
theorem mean_exit_time_satisfies_outlet_condition (L v D : ℝ) (hL : 0 < L) (hv : 0 < v) (hD : 0 < D) :
    v * ((L - L) / v + D / v ^ 2 * (1 - exp ((-v) * L / D))) + D * deriv (fun x ↦ (L - x) / v + D / v ^ 2 * (1 - exp ((-v) * x / D))) L = 0 := by
  have hder : HasDerivAt (fun x ↦ (L - x) / v + D / v ^ 2 * (1 - exp ((-v) * x / D))) _ L :=
    (((hasDerivAt_id' _).const_sub L).div_const v).fun_add (((((hasDerivAt_id' _).const_mul (-v)).div_const D).exp.const_sub 1).const_mul (D / v ^ 2))
  rw [hder.deriv]
  field_simp
  ring

/-- At the inlet x = 0, the formula for the mean exit time gives L/v. -/
theorem mean_exit_time_at_inlet (L v D : ℝ) (hL : 0 < L) (hv : 0 < v) (hD : 0 < D) :
    (L - 0) / v + D / v ^ 2 * (1 - exp ((-v) * 0 / D)) = L / v := by
  norm_num

/-- Let W(x) = (w/v)[x + (D/v)(1 − e^(−v(L − x)/D))] be the time integral of c₀ − c for a prescribed feed rate. It satisfies vW − D dW/dx = 0 at the inlet x = 0. -/
theorem integrated_deficit_satisfies_inlet_condition (L v D w : ℝ) (hL : 0 < L) (hv : 0 < v) (hD : 0 < D) (hw : 0 < w) :
    v * (w / v * (0 + D / v * (1 - exp ((-v) * (L - 0) / D)))) - D * deriv (fun x ↦ w / v * (x + D / v * (1 - exp ((-v) * (L - x) / D)))) 0 = 0 := by
  have hder : HasDerivAt (fun x ↦ w / v * (x + D / v * (1 - exp ((-v) * (L - x) / D)))) _ 0 :=
    ((hasDerivAt_id' _).fun_add ((((((hasDerivAt_id' _).const_sub L).const_mul (-v)).div_const D).exp.const_sub 1).const_mul (D / v))).const_mul (w / v)
  rw [hder.deriv]
  field_simp
  ring

/-- At the outlet x = L, the formula for the time-integrated concentration deficit W gives wL/v. -/
theorem integrated_deficit_at_outlet (L v D w : ℝ) (hL : 0 < L) (hv : 0 < v) (hD : 0 < D) (hw : 0 < w) :
    w / v * (L + D / v * (1 - exp ((-v) * (L - L) / D))) = w * L / v := by
  simp
  ring

/-- The relative gas concentration u = eˢ/(eˢ + eᶻ − 1) decreases with scaled depth z at the rate u(1 − θ), where the free site fraction is 1 − θ = eᶻ/(eˢ + eᶻ − 1). -/
theorem plug_flow_concentration_satisfies_depth_equation (s z fr u : ℝ) (hs : 0 < s) (hz : 0 < z) (hne : exp s + exp z - 1 ≠ 0)
    (efr : fr = exp z / (exp s + exp z - 1)) (eu : u = exp s / (exp s + exp z - 1)) :
    deriv (fun z ↦ exp s / (exp s + exp z - 1)) z = (-u) * fr := by
  subst eu efr
  have hder : HasDerivAt (fun z ↦ exp s / (exp s + exp z - 1)) _ z :=
    (hasDerivAt_const _ (exp s)).fun_div (((hasDerivAt_id' _).exp.const_add (exp s)).sub_const 1) hne
  rw [hder.deriv]
  field_simp
  ring

/-- The bound fraction θ = 1 − eᶻ/(eˢ + eᶻ − 1) grows with scaled time s at the rate u(1 − θ), where u = eˢ/(eˢ + eᶻ − 1). -/
theorem plug_flow_coverage_satisfies_rate_equation (s z fr u : ℝ) (hs : 0 < s) (hz : 0 < z) (hne : exp s + exp z - 1 ≠ 0)
    (efr : fr = exp z / (exp s + exp z - 1)) (eu : u = exp s / (exp s + exp z - 1)) :
    deriv (fun s ↦ 1 - exp z / (exp s + exp z - 1)) s = u * fr := by
  subst eu efr
  have hder : HasDerivAt (fun s ↦ 1 - exp z / (exp s + exp z - 1)) _ s :=
    ((hasDerivAt_const _ (exp z)).fun_div (((hasDerivAt_id' _).exp.add_const (exp z)).sub_const 1) hne).const_sub 1
  rw [hder.deriv]
  field_simp
  ring

/-- In the perfectly mixed bed before saturation, the relative concentration deficit δ(y) = e^(−y) + rho(1 − e^(−y)) satisfies dδ/dy = −δ + rho. -/
theorem mixed_bed_deficit_satisfies_balance_before_saturation (y rho d1 : ℝ) (hy : 0 < y) (hrho : 0 < rho) (ed1 : d1 = exp (-y) + rho * (1 - exp (-y))) :
    deriv (fun y ↦ exp (-y) + rho * (1 - exp (-y))) y = (-d1) + rho := by
  subst ed1
  have hder : HasDerivAt (fun y ↦ exp (-y) + rho * (1 - exp (-y))) _ y :=
    (hasDerivAt_id' _).fun_neg.exp.fun_add (((hasDerivAt_id' _).fun_neg.exp.const_sub 1).const_mul rho)
  rw [hder.deriv]
  ring

end WfUptakeInAPowderBed
